import Mathlib

/-!
# Oxidation constant and charge balance in an oxide with Schottky disorder

A binary oxide MO is in equilibrium with O₂ gas at fixed temperature. Its only defects are doubly charged oxygen vacancies (+2) and metal vacancies (−2), electrons and holes. Defects are dilute, carriers nondegenerate, O₂ is ideal, and regular sites have unit activity.

v and n are the concentrations of oxygen vacancies and electrons. With m for metal vacancies, p for holes and P for the oxygen pressure divided by 1 bar, the mass-action constants are KS = m·v (Schottky disorder), KI = n·p (carrier generation) and KR = v·n²·√P (reduction). Hence m = KS/v, p = KI/n and √P = KR/(v·n²). The charge balance is n + 2m = p + 2v. The symbol vv is the oxygen-vacancy concentration √(2·KS/(1 + KI/(4·KS))), which belongs to the case n = 2m.
-/

open Real

namespace OxidationConstantAndChargeBalanceIn

/-- With m, p and √P expressed through the three mass-action laws, the oxidation constant m·p²/√P equals KS·KI²/KR. -/
theorem oxidation_constant_from_schottky_carrier_and_reduction_constants (KS KI KR v n : ℝ) (hKS : 0 < KS) (hKI : 0 < KI) (hKR : 0 < KR) (hv : 0 < v) (hn : 0 < n) :
    KS / v * (KI / n) ^ 2 / (KR / (v * n ^ 2)) = KS * KI ^ 2 / KR := by
  field_simp

/-- The oxygen-vacancy concentration vv satisfies the charge balance when electrons and metal vacancies carry equal shares of the negative charge. -/
theorem charge_balance_at_equal_electron_and_metal_vacancy_charge (KS KI vv : ℝ) (hKS : 0 < KS) (hKI : 0 < KI) (evv : vv = √(2 * KS / (1 + KI / (4 * KS)))) :
    4 * KS / vv = KI * vv / (2 * KS) + 2 * vv := by
  subst evv
  grind

end OxidationConstantAndChargeBalanceIn
